import Mathlib

/-!
# Algebraic steps for the Feynman–Bijl spectrum of the electron liquid

Electrons of mass m form a uniform liquid at zero temperature. Applying the density fluctuation ρ_q, with wave vector q along z, to the ground state gives a state of mean excitation energy T/S(q), the Feynman–Bijl spectrum. Here T = ħ²q²/(2m) is the recoil energy and S(q) the static structure factor.

Let k_F, v_F and E_F be the Fermi wave number, velocity and energy, and y = q/(2k_F), so that T = 4y²E_F and ħv_F q = 4yE_F. Sideal is the ideal-gas structure factor; its form for y ≤ 1, 3y/2 − y³/2, is taken as a premise.

The third energy moment of the dynamic structure factor involves [B†,[K,B]], where K is the kinetic energy, H the Hamiltonian and B = [H,ρ_q]. For one electron with momentum component p_z, this double commutator has the value (w + T)³ − (w − T)³, where w = ħq p_z/m.
-/

open Real

namespace AlgebraicStepsForTheFeynmanBijl

/-- For y > 0, with Sideal = 3y/2 − y³/2 and nonzero denominators, the ideal-gas Feynman–Bijl energy in units of E_F, 4y²/Sideal, equals (2/3)·4y/(1 − y²/3). -/
theorem ideal_gas_feynman_bijl_energy (y Sideal : ℝ) (hy : 0 < y) (hne : Sideal ≠ 0) (hne1 : 1 - y ^ 2 / 3 ≠ 0)
    (eSideal : Sideal = 3 * y / 2 - y ^ 3 / 2) :
    4 * y ^ 2 / Sideal = 2 / 3 * 4 * y / (1 - y ^ 2 / 3) := by
  subst eSideal
  field_simp

/-- For positive w and T, the one-electron value (w + T)³ − (w − T)³ of the kinetic double commutator equals 2T(T² + 3w²). -/
theorem kinetic_double_commutator_value_simplifies (w T : ℝ) (hw : 0 < w) (hT : 0 < T) :
    (w + T) ^ 3 - (w - T) ^ 3 = 2 * T * (T ^ 2 + 3 * w ^ 2) := by
  ring

end AlgebraicStepsForTheFeynmanBijl
